import Mathlib

/-!
# Reflection of s- and p-polarised light at the interface between a resist and a transparent substrate

A monochromatic plane wave travels through a transparent resist of refractive index nn, at angle θ to the normal, and is reflected by a flat substrate. Both media are homogeneous, isotropic and non-magnetic. The transverse index is uu = nn·sin θ. The normal wavenumbers, divided by the vacuum wavenumber, are qq = nn·cos θ in the resist and qs in the substrate, so the relative permittivities are qq² + uu² and qs² + uu². Here qs is real and positive: the substrate is transparent, with index n3, and the transmitted wave propagates.

Reflection coefficients are ratios of reflected to incident tangential electric field at the interface. They equal (Y₂ − Y₃)/(Y₂ + Y₃), where the admittances Y₂ (resist) and Y₃ (substrate) are qq and qs for s polarisation, and (qq² + uu²)/qq and (qs² + uu²)/qs for p polarisation. rpsym is the p coefficient; uBr2 is uu² at Brewster's angle.
-/

open Real

namespace ReflectionOfSAndPPolarised

/-- For positive qq, uu and qs, the p reflection coefficient equals the s reflection coefficient (qq − qs)/(qq + qs) multiplied by (qq·qs − uu²)/(qq·qs + uu²). -/
theorem p_reflection_eq_s_reflection_times_factor (qq uu qs rpsym : ℝ) (hqq : 0 < qq) (huu : 0 < uu) (hqs : 0 < qs)
    (erpsym : rpsym = ((qq ^ 2 + uu ^ 2) * qs - (qs ^ 2 + uu ^ 2) * qq) / ((qq ^ 2 + uu ^ 2) * qs + (qs ^ 2 + uu ^ 2) * qq)) :
    rpsym = (qq - qs) / (qq + qs) * (qq * qs - uu ^ 2) / (qq * qs + uu ^ 2) := by
  subst erpsym
  field_simp
  ring

/-- At θ = 45°, where uu = qq, the p reflection coefficient is minus the square of the s reflection coefficient, for positive qq and qs. -/
theorem p_reflection_eq_neg_s_reflection_sq_at_45_degrees (qq qs : ℝ) (hqq : 0 < qq) (hqs : 0 < qs) :
    ((qq ^ 2 + qq ^ 2) * qs - (qs ^ 2 + qq ^ 2) * qq) / ((qq ^ 2 + qq ^ 2) * qs + (qs ^ 2 + qq ^ 2) * qq) = -((qq - qs) / (qq + qs)) ^ 2 := by
  field_simp
  ring

/-- The squared transverse index uBr2 = nn²·n3²/(nn² + n3²) satisfies (nn² − uBr2)(n3² − uBr2) = uBr2². This is the squared form of the condition qq·qs = uu² for vanishing p reflection. -/
theorem brewster_transverse_index_satisfies_squared_zero_condition (nn n3 uBr2 : ℝ) (hnn : 0 < nn) (hn3 : 0 < n3)
    (euBr2 : uBr2 = nn ^ 2 * n3 ^ 2 / (nn ^ 2 + n3 ^ 2)) :
    (nn ^ 2 - uBr2) * (n3 ^ 2 - uBr2) = uBr2 ^ 2 := by
  subst euBr2
  field_simp
  ring

end ReflectionOfSAndPPolarised
